import Mathlib

/-!
# Separating surface and grain-boundary strengths in the resistivity of Ru lines

The resistivity of Ru lines is modelled as ρ₀ + S·u + G·v plus an error, with ρ₀ known and the surface strength S and grain-boundary strength G common to all lines. For reading i = 1, 2, 3, ui is 1/width + 1/height, vi is 1/(mean grain size), and di is the resistivity minus ρ₀. Trial values of S and G are sv and gv. The sums over the readings are a3 = Σu², b3 = Σuv, c3 = Σv², p3 = Σud and t3 = Σvd, and D3 = a3·c3 − b3².

For two anneals A and B, q is the grain-size ratio D_A/D_B, the same at every width. Each width is read once after each anneal, v is proportional to u within each anneal, and errors are uncorrelated with mean zero and equal variance. Fitting both strengths instead of one then multiplies the variance of each by 2(1 + q²)/(1 − q)².
-/

open Real

namespace SeparatingSurfaceAndGrainBoundaryStrengths

/-- For three readings, the derivative of the sum of squared residuals with respect to the trial surface strength sv is 2(a3·sv + b3·gv − p3). -/
theorem deriv_sum_of_squares_wrt_surface_strength (u1 u2 u3 v1 v2 v3 d1 d2 d3 sv gv a3 b3 p3 : ℝ) (hu1 : 0 < u1) (hu2 : 0 < u2)
    (hu3 : 0 < u3) (hv1 : 0 < v1) (hv2 : 0 < v2) (hv3 : 0 < v3)
    (ea3 : a3 = u1 ^ 2 + u2 ^ 2 + u3 ^ 2) (eb3 : b3 = u1 * v1 + u2 * v2 + u3 * v3)
    (ep3 : p3 = u1 * d1 + u2 * d2 + u3 * d3) :
    deriv (fun sv ↦ (d1 - sv * u1 - gv * v1) ^ 2 + (d2 - sv * u2 - gv * v2) ^ 2 + (d3 - sv * u3 - gv * v3) ^ 2) sv = 2 * (a3 * sv + b3 * gv - p3) := by
  subst ep3 eb3 ea3
  have hder : HasDerivAt (fun sv ↦ (d1 - sv * u1 - gv * v1) ^ 2 + (d2 - sv * u2 - gv * v2) ^ 2 + (d3 - sv * u3 - gv * v3) ^ 2) _ sv :=
    ((((((hasDerivAt_id' _).mul_const u1).const_sub d1).sub_const (gv * v1)).fun_pow 2).fun_add (((((hasDerivAt_id' _).mul_const u2).const_sub d2).sub_const (gv * v2)).fun_pow 2)).fun_add (((((hasDerivAt_id' _).mul_const u3).const_sub d3).sub_const (gv * v3)).fun_pow 2)
  rw [hder.deriv]
  ring

/-- For three readings, the derivative of the sum of squared residuals with respect to the trial grain-boundary strength gv is 2(b3·sv + c3·gv − t3). -/
theorem deriv_sum_of_squares_wrt_grain_boundary_strength (u1 u2 u3 v1 v2 v3 d1 d2 d3 sv gv b3 c3 t3 : ℝ) (hu1 : 0 < u1) (hu2 : 0 < u2)
    (hu3 : 0 < u3) (hv1 : 0 < v1) (hv2 : 0 < v2) (hv3 : 0 < v3)
    (eb3 : b3 = u1 * v1 + u2 * v2 + u3 * v3) (ec3 : c3 = v1 ^ 2 + v2 ^ 2 + v3 ^ 2)
    (et3 : t3 = v1 * d1 + v2 * d2 + v3 * d3) :
    deriv (fun gv ↦ (d1 - sv * u1 - gv * v1) ^ 2 + (d2 - sv * u2 - gv * v2) ^ 2 + (d3 - sv * u3 - gv * v3) ^ 2) gv = 2 * (b3 * sv + c3 * gv - t3) := by
  subst et3 ec3 eb3
  have hder : HasDerivAt (fun gv ↦ (d1 - sv * u1 - gv * v1) ^ 2 + (d2 - sv * u2 - gv * v2) ^ 2 + (d3 - sv * u3 - gv * v3) ^ 2) _ gv :=
    (((((hasDerivAt_id' _).mul_const v1).const_sub (d1 - sv * u1)).fun_pow 2).fun_add ((((hasDerivAt_id' _).mul_const v2).const_sub (d2 - sv * u2)).fun_pow 2)).fun_add ((((hasDerivAt_id' _).mul_const v3).const_sub (d3 - sv * u3)).fun_pow 2)
  rw [hder.deriv]
  ring

/-- For three readings, the squares of ui·vj − uj·vi, summed over the three pairs of readings, add up to D3 = a3·c3 − b3². -/
theorem sum_of_squared_pair_differences_eq_determinant (u1 u2 u3 v1 v2 v3 a3 b3 c3 D3 : ℝ) (hu1 : 0 < u1) (hu2 : 0 < u2) (hu3 : 0 < u3)
    (hv1 : 0 < v1) (hv2 : 0 < v2) (hv3 : 0 < v3) (ea3 : a3 = u1 ^ 2 + u2 ^ 2 + u3 ^ 2)
    (eb3 : b3 = u1 * v1 + u2 * v2 + u3 * v3) (ec3 : c3 = v1 ^ 2 + v2 ^ 2 + v3 ^ 2)
    (eD3 : D3 = a3 * c3 - b3 ^ 2) :
    (u1 * v2 - u2 * v1) ^ 2 + (u1 * v3 - u3 * v1) ^ 2 + (u2 * v3 - u3 * v2) ^ 2 = D3 := by
  subst eD3 ec3 eb3 ea3
  ring

/-- For a positive grain-size ratio q other than 1, the variance inflation factor 2(1 + q²)/(1 − q)² equals 2 plus 4q/(1 − q)². -/
theorem variance_inflation_eq_two_add_excess (q : ℝ) (hq : 0 < q) (hne : (1 - q) ^ 2 ≠ 0) :
    2 * (1 + q ^ 2) / (1 - q) ^ 2 = 2 + 4 * q / (1 - q) ^ 2 := by
  grind

end SeparatingSurfaceAndGrainBoundaryStrengths
